import Mathlib

/-!
# Metastability of a mutual-exclusion element: node voltages, penalty density and subthreshold transconductance

Two cross-coupled NAND gates (noiseless, linear, transconductance g, node capacitance C) arbitrate between two requests. Node voltages v₁, v₂ are measured from mid-supply; Vh is half the supply voltage and ts = C/g. At time t after the later request, dv₁/dt = −v₂/ts and dv₂/dt = −v₁/ts. Initially v₂−v₁ = x0 and (v₁+v₂)/2 = m0. The decision falls when |v₂−v₁| reaches the threshold Vs ≤ Vh. Both r and y denote the requests' separation divided by ts·Vs/Vh, assumed uniform on (0,1) for contended requests (both high before the decision). Their penalty, the time from later request to decision, is −ts·ln r.

In weak inversion, each gate's matched pull-up and pull-down paths carry Is·exp(V/a), where V is the gate–source voltage magnitude, Is a constant current, and a equals slope factor times thermal voltage; v is the gate's input voltage from mid-supply.
-/

open Real

namespace MetastabilityOfAMutualExclusionElement

/-- The voltages v₁ = m0·exp(−t/ts) − x0·exp(t/ts)/2 and v₂ = m0·exp(−t/ts) + x0·exp(t/ts)/2 satisfy the equation of the lower node, dv₁/dt = −v₂/ts. -/
theorem lower_node_voltage_satisfies_node_equation (t ts x0 m0 : ℝ) (ht : 0 < t) (hts : 0 < ts) (hx0 : 0 < x0) (hm0 : 0 < m0) :
    deriv (fun t ↦ m0 * exp ((-t) / ts) - x0 * exp (t / ts) / 2) t = (-(m0 * exp ((-t) / ts) + x0 * exp (t / ts) / 2)) / ts := by
  have hder : HasDerivAt (fun t ↦ m0 * exp ((-t) / ts) - x0 * exp (t / ts) / 2) _ t :=
    (((hasDerivAt_id' _).fun_neg.div_const ts).exp.const_mul m0).fun_sub ((((hasDerivAt_id' _).div_const ts).exp.const_mul x0).div_const 2)
  rw [hder.deriv]
  ring

/-- The voltages v₁ = m0·exp(−t/ts) − x0·exp(t/ts)/2 and v₂ = m0·exp(−t/ts) + x0·exp(t/ts)/2 satisfy the equation of the upper node, dv₂/dt = −v₁/ts. -/
theorem upper_node_voltage_satisfies_node_equation (t ts x0 m0 : ℝ) (ht : 0 < t) (hts : 0 < ts) (hx0 : 0 < x0) (hm0 : 0 < m0) :
    deriv (fun t ↦ m0 * exp ((-t) / ts) + x0 * exp (t / ts) / 2) t = (-(m0 * exp ((-t) / ts) - x0 * exp (t / ts) / 2)) / ts := by
  have hder : HasDerivAt (fun t ↦ m0 * exp ((-t) / ts) + x0 * exp (t / ts) / 2) _ t :=
    (((hasDerivAt_id' _).fun_neg.div_const ts).exp.const_mul m0).fun_add ((((hasDerivAt_id' _).div_const ts).exp.const_mul x0).div_const 2)
  rw [hder.deriv]
  ring

/-- At the decision, the upper node's distance below the supply is Vh minus the common mode (Vh − r·Vs/2)·r minus half the threshold. This expression factorizes as (1 − r)·(Vh − (1 + r)·Vs/2). -/
theorem upper_node_distance_below_supply_factorizes (Vh Vs r : ℝ) (hVh : 0 < Vh) (hVs : 0 < Vs) (hr : 0 < r) :
    Vh - (Vh - r * Vs / 2) * r - Vs / 2 = (1 - r) * (Vh - (1 + r) * Vs / 2) := by
  ring

/-- For positive scaled separation y, the function y − y·ln y is an antiderivative of −ln y, the penalty of a contended request in units of ts. -/
theorem antiderivative_of_scaled_penalty (y : ℝ) (hy : 0 < y) :
    deriv (fun y ↦ y - y * log y) y = -log y := by
  have hder : HasDerivAt (fun y ↦ y - y * log y) _ y :=
    (hasDerivAt_id' _).fun_sub ((hasDerivAt_id' _).fun_mul ((hasDerivAt_id' _).log (by positivity)))
  rw [hder.deriv]
  field_simp
  ring

/-- The negative time derivative of exp(−t/ts), the probability that a contended request's penalty exceeds t, is the density exp(−t/ts)/ts. -/
theorem penalty_density_from_exponential_survival (t ts : ℝ) (ht : 0 < t) (hts : 0 < ts) :
    -deriv (fun t ↦ exp ((-t) / ts)) t = exp ((-t) / ts) / ts := by
  have hder : HasDerivAt (fun t ↦ exp ((-t) / ts)) _ t :=
    ((hasDerivAt_id' _).fun_neg.div_const ts).exp
  rw [hder.deriv]
  ring

/-- The transconductance of a gate in weak inversion, taken as the negative derivative of the pull-up current minus the pull-down current with respect to the input voltage v at v = 0, equals 2·Is·exp(Vh/a)/a. -/
theorem subthreshold_transconductance_at_mid_supply (Vh a Is : ℝ) (hVh : 0 < Vh) (ha : 0 < a) (hIs : 0 < Is) :
    -deriv (fun v ↦ Is * exp ((Vh - v) / a) - Is * exp ((Vh + v) / a)) 0 = 2 * Is * exp (Vh / a) / a := by
  have hder : HasDerivAt (fun v ↦ Is * exp ((Vh - v) / a) - Is * exp ((Vh + v) / a)) _ 0 :=
    ((((hasDerivAt_id' _).const_sub Vh).div_const a).exp.const_mul Is).fun_sub ((((hasDerivAt_id' _).const_add Vh).div_const a).exp.const_mul Is)
  rw [hder.deriv]
  ring

end MetastabilityOfAMutualExclusionElement
